import Mathlib

/-!
# Off-centre cylindrical capacitor: fitting both electrodes to one pair of line charges

A conducting cylindrical pillar of radius a stands in a conducting cylindrical hole of radius b, with a homogeneous dielectric between them. Their parallel axes are a distance d apart; physically 0 < d < b − a. The potential is constructed from two opposite line charges at x = ±s. Their equipotentials are circles, whose radius R and centre position x_c obey x_c² − R² = s². Fitting such circles to the electrodes puts the pillar's centre at x_a = (b² − a² − d²)/(2d) and the hole's centre at x_b = (b² − a² + d²)/(2d), both measured from the midpoint between the lines. The symbol s2 stands for s², the square of half the distance between the lines. The theorems are algebraic identities that assume a, b, d > 0 and s2 = ((b − a)² − d²)((a + b)² − d²)/(4d²).
-/

open Real

namespace OffCentreCylindricalCapacitorFittingBoth

/-- The square of the pillar's centre position x_a = (b² − a² − d²)/(2d), minus the square of its radius a, equals s2. -/
theorem pillar_centre_sq_sub_radius_sq_eq_s2 (a b d s2 : ℝ) (ha : 0 < a) (hb : 0 < b) (hd : 0 < d)
    (es2 : s2 = ((b - a) ^ 2 - d ^ 2) * ((a + b) ^ 2 - d ^ 2) / (4 * d ^ 2)) :
    ((b ^ 2 - a ^ 2 - d ^ 2) / (2 * d)) ^ 2 - a ^ 2 = s2 := by
  subst es2
  field_simp
  ring

/-- The square of the hole's centre position x_b = (b² − a² + d²)/(2d), minus the square of its radius b, equals the same value s2. -/
theorem hole_centre_sq_sub_radius_sq_eq_s2 (a b d s2 : ℝ) (ha : 0 < a) (hb : 0 < b) (hd : 0 < d)
    (es2 : s2 = ((b - a) ^ 2 - d ^ 2) * ((a + b) ^ 2 - d ^ 2) / (4 * d ^ 2)) :
    ((b ^ 2 - a ^ 2 + d ^ 2) / (2 * d)) ^ 2 - b ^ 2 = s2 := by
  subst es2
  field_simp
  ring

end OffCentreCylindricalCapacitorFittingBoth
